import Mathlib

/-!
# Checkpoint overhead of a duplicated computation with silent errors

Two deterministic copies of a computation run side by side. Silent errors strike the pair as a Poisson process of total rate l during work only. After work of duration t, the states are compared, which takes a time vv; they differ exactly if an error has struck. If they agree, a checkpoint is saved in a time cc. If they differ, both copies are reset to the last checkpoint in a time rr and the whole segment is repeated. The expected segment time is then (t + vv)·exp(l·t) + rr·(exp(l·t) − 1) + cc. The overhead is the expected extra time divided by t. In dimensionless form, x = l·t, b = l·(vv + rr) and sg = l·(cc + vv).
-/

open Real

namespace CheckpointOverheadOfADuplicatedComputation

/-- The expected segment time divided by the work duration, minus one, is the sum of two overhead terms. One is the cost of a single comparison and checkpoint per unit of work, the other the expected cost of repeated attempts per unit of work. -/
theorem overhead_eq_fixed_cost_add_repetition_cost (l t cc vv rr : ℝ) (hl : 0 < l) (ht : 0 < t) (hcc : 0 < cc) (hvv : 0 < vv) (hrr : 0 < rr) :
    ((t + vv) * exp (l * t) + rr * (exp (l * t) - 1) + cc) / t - 1 = (cc + vv) / t + (exp (l * t) - 1) * (1 + (vv + rr) / t) := by
  field_simp
  ring

/-- The derivative of the overhead with respect to the dimensionless work duration x, multiplied by x², equals exp(x)·(x² + b·x − b) + b minus the dimensionless cost sg of one comparison and checkpoint. -/
theorem sq_mul_deriv_overhead_eq (x b sg : ℝ) (hx : 0 < x) (hb : 0 < b) (hsg : 0 < sg) :
    x ^ 2 * deriv (fun x ↦ sg / x + (exp x - 1) * (1 + b / x)) x = exp x * (x ^ 2 + b * x - b) + b - sg := by
  have hder : HasDerivAt (fun x ↦ sg / x + (exp x - 1) * (1 + b / x)) _ x :=
    ((hasDerivAt_const _ sg).fun_div (hasDerivAt_id' _) (by positivity)).fun_add (((hasDerivAt_id' _).exp.sub_const 1).fun_mul (((hasDerivAt_const _ b).fun_div (hasDerivAt_id' _) (by positivity)).const_add 1))
  rw [hder.deriv]
  field_simp
  ring

end CheckpointOverheadOfADuplicatedComputation
